import Mathlib

/-!
# Balancing the two legs of a 2-1 inverter fork

An input drives two legs, two inverters in series and a single inverter, which should have equal delays. Their total input capacitance is C_in, and each leg drives a load h·C_in. In units of τ, an inverter's delay is modelled as its load capacitance divided by its input capacitance, plus the parasitic delay q.

The two-inverter leg takes the fraction b of C_in, and its second inverter has input capacitance y·C_in, so its delay is y/b + h/y + 2q. The single inverter has delay h/(1−b) + q. At y = √(bh), both stages of the two-inverter leg have the load-to-input ratio s = √(h/b). Equal delays then require 2s + q = h/(1−b) = hs²/(s² − h), or, with the denominator cleared, (2s + q)(s² − h) − hs² = 0.
-/

open Real

namespace BalancingTheTwoLegsOfA

/-- For positive b and h, the size-dependent part y/b + h/y of the two-inverter leg's delay has zero derivative with respect to y at y = √(bh). -/
theorem two_inverter_delay_stationary_at_geometric_mean (b h : ℝ) (hb : 0 < b) (hh : 0 < h) :
    deriv (fun y ↦ y / b + h / y) (√(b * h)) = 0 := by
  have hder : HasDerivAt (fun y ↦ y / b + h / y) _ (√(b * h)) :=
    ((hasDerivAt_id' _).div_const b).fun_add ((hasDerivAt_const _ h).fun_div (hasDerivAt_id' _) (by positivity))
  rw [hder.deriv]
  field_simp
  rw [Real.sq_sqrt (by positivity)]
  ring

/-- For positive s, h and q, the expression (2s + q)(s² − h) − hs² in the equal-delay condition equals the cubic 2s³ + (q − h)s² − 2hs − qh. -/
theorem equal_delay_expression_expands_to_cubic (s h q : ℝ) (hs : 0 < s) (hh : 0 < h) (hq : 0 < q) :
    (2 * s + q) * (s ^ 2 - h) - h * s ^ 2 = 2 * s ^ 3 + (q - h) * s ^ 2 - 2 * h * s - q * h := by
  ring

/-- For positive h and q, the equal-delay cubic 2s³ + (q − h)s² − 2hs − qh takes the value −h² at s = √h. -/
theorem equal_delay_cubic_at_sqrt_load_ratio (h q : ℝ) (hh : 0 < h) (hq : 0 < q) :
    2 * (√h) ^ 3 + (q - h) * (√h) ^ 2 - 2 * h * √h - q * h = -h ^ 2 := by
  grind

end BalancingTheTwoLegsOfA
